import Mathlib

/-!
# Relaxation of an isolated crystal step beyond the quasi-static approximation

A crystal step exchanges adatoms with two terraces (linearised; no deposition, desorption or edge diffusion). Symbols: q, wavenumber of its deformation; Ds, adatom diffusivity; ks, attachment coefficient on either side; Os, area per atom; cs, equilibrium adatom density; bs, step stiffness; Th, thermal energy k_BT; ls = 2·Os²·cs·bs/Th, capillary length; ds = Ds/ks, attachment length.

An adatom disturbance decaying as exp(−kap·|y|) with distance y from the step gives the relaxation rate Σ(kap) = Ds·ls·q²·kap/(1 + kap·ds). The quasi-static rate is Γ₀ = Σ(q). With time-dependent diffusion the rate is Γ = Σ(kap) = Ds·(q² − kap²); with z = kap/q and xi = q·ds, this mode condition reads 1 − z² = ls·q·z/(1 + xi·z).

The normalised height correlation function has Laplace transform 1/(sv + Σ(kap)), where sv is the Laplace variable and kap = √(q² + sv/Ds). All theorem variables are positive.
-/

open Real

namespace RelaxationOfAnIsolatedCrystalStep

/-- With the capillary and attachment lengths written out, the quasi-static rate Γ₀ = Ds·ls·q³/(1 + q·ds) equals the crossover law (2·Os²·cs·bs·q²/Th)·ks·Ds·q/(ks + Ds·q). -/
theorem quasi_static_rate_in_material_parameters (q Ds ks Os cs bs Th : ℝ) (hq : 0 < q) (hDs : 0 < Ds) (hks : 0 < ks) (hOs : 0 < Os)
    (hcs : 0 < cs) (hbs : 0 < bs) (hTh : 0 < Th) :
    Ds * (2 * Os ^ 2 * cs * bs / Th) * q ^ 3 / (1 + q * Ds / ks) = 2 * Os ^ 2 * cs * bs * q ^ 2 / Th * ks * Ds * q / (ks + Ds * q) := by
  field_simp

/-- The fractional reduction 1 − Γ/Γ₀ of the relaxation rate, where Γ/Γ₀ = z·(1 + xi)/(1 + xi·z), equals (1 − z)/(1 + xi·z). -/
theorem fractional_rate_reduction (z xi : ℝ) (hz : 0 < z) (hxi : 0 < xi) :
    1 - z * (1 + xi) / (1 + xi * z) = (1 - z) / (1 + xi * z) := by
  field_simp
  ring

/-- The fractional reduction 1 − Γ/Γ₀ equals ls·q·z/((1 + z)·(1 + xi·z)²), with ls·q replaced by the value (1 − z²)·(1 + xi·z)/z that the mode condition gives it. -/
theorem fractional_rate_reduction_using_mode_condition (z xi : ℝ) (hz : 0 < z) (hxi : 0 < xi) :
    1 - z * (1 + xi) / (1 + xi * z) = (1 - z ^ 2) * (1 + xi * z) / z * z / ((1 + z) * (1 + xi * z) ^ 2) := by
  field_simp
  ring

/-- The first-order fractional rate reduction ls·q/(2·(1 + q·ds)²), divided by the quasi-static rate Γ₀, gives the delay 1/(2·Ds·q²·(1 + q·ds)) in the relaxation time. This delay does not contain the capillary length. -/
theorem first_order_delay_independent_of_capillary_length (q Ds ls ds : ℝ) (hq : 0 < q) (hDs : 0 < Ds) (hls : 0 < ls) (hds : 0 < ds) :
    ls * q / (2 * (1 + q * ds) ^ 2) / (Ds * ls * q ^ 3 / (1 + q * ds)) = 1 / (2 * Ds * q ^ 2 * (1 + q * ds)) := by
  field_simp

/-- The denominator sv + Σ(kap) of the transformed correlation function, written with sv = Ds·(kap² − q²) and multiplied by (1 + kap·ds)/Ds, expands to the cubic ds·kap³ + kap² + (ls − ds)·q²·kap − q². -/
theorem pole_condition_expands_to_cubic (q kap ls ds : ℝ) (hq : 0 < q) (hkap : 0 < kap) (hls : 0 < ls) (hds : 0 < ds) :
    (kap ^ 2 - q ^ 2) * (1 + kap * ds) + ls * q ^ 2 * kap = kap ^ 3 * ds + kap ^ 2 + (ls - ds) * q ^ 2 * kap - q ^ 2 := by
  ring

/-- For sv > 0 and kap = √(q² + sv/Ds), the derivative of Σ(kap) with respect to the Laplace variable sv is ls·q²/(2·kap·(1 + ds·kap)²). -/
theorem rate_function_derivative_in_laplace_variable (q Ds ls ds sv : ℝ) (hq : 0 < q) (hDs : 0 < Ds) (hls : 0 < ls) (hds : 0 < ds)
    (hsv : 0 < sv) :
    deriv (fun sv ↦ Ds * ls * q ^ 2 * √(q ^ 2 + sv / Ds) / (1 + ds * √(q ^ 2 + sv / Ds))) sv = ls * q ^ 2 / (2 * √(q ^ 2 + sv / Ds) * (1 + ds * √(q ^ 2 + sv / Ds)) ^ 2) := by
  have hder : HasDerivAt (fun sv ↦ Ds * ls * q ^ 2 * √(q ^ 2 + sv / Ds) / (1 + ds * √(q ^ 2 + sv / Ds))) _ sv :=
    (((((hasDerivAt_id' _).div_const Ds).const_add (q ^ 2)).sqrt (by positivity)).const_mul (Ds * ls * q ^ 2)).fun_div ((((((hasDerivAt_id' _).div_const Ds).const_add (q ^ 2)).sqrt (by positivity)).const_mul ds).const_add 1) (by positivity)
  rw [hder.deriv]
  field_simp
  ring

end RelaxationOfAnIsolatedCrystalStep
